import Mathlib

/-!
# Free-electron model of polyenes and polyenyl ions: oscillator strength, gap and wavelength shift

Independent π electrons of mass m move in a straight box with impenetrable walls, extending half a bond beyond each end atom; ℓ is the projected bond length. The even number of π electrons is q, and the first band is the transition from orbital n = q/2 to n + 1. Without bond alternation its orientation-averaged oscillator strength is 128n²(n+1)²/(3π²(2n+1)³).

For a neutral polyene, of box length qℓ, Kuhn's gap is postulated to be the box gap g(q+1)/q² plus the alternation term v(1 − 1/q). Here g = h²/(8mℓ²), with Planck's constant h, and v is the amplitude of the cosine alternation potential.

A symmetric polyenyl anion with an odd number M of carbon atoms has M + 1 π electrons, box length Mℓ and no alternation. It absorbs at wavelength λ₀M²/(M+2), where λ₀ = 8mcℓ²/h and c is the speed of light. The theorems are algebraic identities for positive real variables.
-/

open Real

namespace FreeElectronModelOfPolyenesAnd

/-- With n = q/2, the oscillator strength 128n²(n+1)²/(3π²(2n+1)³) of the box without alternation equals 8(q+1)/(3π²) times [1 − 1/(q+1)²]². -/
theorem oscillator_strength_in_terms_of_electron_number (q : ℝ) (hq : 0 < q) :
    128 * (q / 2) ^ 2 * (q / 2 + 1) ^ 2 / (3 * π ^ 2 * (q + 1) ^ 3) = 8 * (q + 1) / (3 * π ^ 2) * (1 - 1 / (q + 1) ^ 2) ^ 2 := by
  field_simp
  ring

/-- Kuhn's gap for a neutral polyene with q π electrons, the sum of the box gap and the alternation term, equals v + (g − v)/q + g/q². -/
theorem kuhn_gap_in_inverse_powers_of_electron_number (q g v : ℝ) (hq : 0 < q) (hg : 0 < g) (hv : 0 < v) :
    g * (q + 1) / q ^ 2 + v * (1 - 1 / q) = v + (g - v) / q + g / q ^ 2 := by
  field_simp
  ring

/-- In units of λ₀, the model wavelength of a polyenyl anion changes by 2 − 8/((M+2)(M+4)) when the chain grows from M to M + 2 carbon atoms. -/
theorem anion_wavelength_shift_per_added_carbon_pair (M : ℝ) (hM : 0 < M) :
    (M + 2) ^ 2 / (M + 4) - M ^ 2 / (M + 2) = 2 - 8 / ((M + 2) * (M + 4)) := by
  field_simp
  ring

end FreeElectronModelOfPolyenesAnd
